import Mathlib

/-!
# Elastic response of a half-space to the load of steps on a strained film

A step of height b on a film with biaxial misfit strain em exerts a tangential line force σb, where σ = Ey·em/(1−nu) is the film stress. Film and substrate are isotropic and linearly elastic, sharing Young's modulus Ey and Poisson's ratio nu. For small slopes they act as a half-space z < 0 in plane strain, with x running across the steps.

A surface traction p·cos(kx) along x, with amplitude p and wavenumber k, produces the stress components sxx, szz, sxz and the displacements

u_x = C·[2(1−nu)+kz]·exp(kz)·cos(kx),
u_z = C·[kz−(1−2nu)]·exp(kz)·sin(kx),

where C = (1+nu)p/(Ey·k). Two equal steps at large separation L have interaction energy A·ln(L) + constant per unit length, where A = kap·σ²b²/π and kap = 2(1−nu²)/Ey. These expressions are taken as given. The theorems assume positive x, k, p, Ey, nu, b and em.
-/

open Real

namespace ElasticResponseOfAHalfSpace

/-- At the surface z = 0, the shear stress p(1+kz)·exp(kz)·cos(kx) equals the applied traction p·cos(kx). -/
theorem surface_shear_stress_equals_applied_traction (x k p : ℝ) (hx : 0 < x) (hk : 0 < k) (hp : 0 < p) :
    p * (1 + k * 0) * exp (k * 0) * cos (k * x) = p * cos (k * x) := by
  norm_num

/-- For the stresses sxx and szz of the harmonic load, the strain ∂u_x/∂x equals (1+nu)/Ey·[(1−nu)·sxx − nu·szz], as Hooke's law in plane strain requires. -/
theorem displacement_satisfies_hooke_law_xx (x k p Ey z nu sxx szz : ℝ) (hx : 0 < x) (hk : 0 < k) (hp : 0 < p) (hEy : 0 < Ey)
    (hnu : 0 < nu) (esxx : sxx = (-p) * (2 + k * z) * exp (k * z) * sin (k * x))
    (eszz : szz = p * k * z * exp (k * z) * sin (k * x)) :
    deriv (fun x ↦ (1 + nu) * p / (Ey * k) * (2 * (1 - nu) + k * z) * exp (k * z) * cos (k * x)) x = (1 + nu) / Ey * ((1 - nu) * sxx - nu * szz) := by
  subst eszz esxx
  have hder : HasDerivAt (fun x ↦ (1 + nu) * p / (Ey * k) * (2 * (1 - nu) + k * z) * exp (k * z) * cos (k * x)) _ x :=
    ((hasDerivAt_id' _).const_mul k).cos.const_mul ((1 + nu) * p / (Ey * k) * (2 * (1 - nu) + k * z) * exp (k * z))
  rw [hder.deriv]
  field_simp
  ring

/-- For the stresses sxx and szz of the harmonic load, the strain ∂u_z/∂z equals (1+nu)/Ey·[(1−nu)·szz − nu·sxx], as Hooke's law in plane strain requires. -/
theorem displacement_satisfies_hooke_law_zz (x k p Ey z nu sxx szz : ℝ) (hx : 0 < x) (hk : 0 < k) (hp : 0 < p) (hEy : 0 < Ey)
    (hnu : 0 < nu) (esxx : sxx = (-p) * (2 + k * z) * exp (k * z) * sin (k * x))
    (eszz : szz = p * k * z * exp (k * z) * sin (k * x)) :
    deriv (fun z ↦ (1 + nu) * p / (Ey * k) * (k * z - (1 - 2 * nu)) * exp (k * z) * sin (k * x)) z = (1 + nu) / Ey * ((1 - nu) * szz - nu * sxx) := by
  subst eszz esxx
  have hder : HasDerivAt (fun z ↦ (1 + nu) * p / (Ey * k) * (k * z - (1 - 2 * nu)) * exp (k * z) * sin (k * x)) _ z :=
    (((((hasDerivAt_id' _).const_mul k).sub_const (1 - 2 * nu)).const_mul ((1 + nu) * p / (Ey * k))).fun_mul ((hasDerivAt_id' _).const_mul k).exp).mul_const (sin (k * x))
  rw [hder.deriv]
  field_simp
  ring

/-- For the shear stress sxz of the harmonic load, the displacements satisfy Hooke's law for shear, ∂u_x/∂z + ∂u_z/∂x = 2(1+nu)·sxz/Ey. -/
theorem displacements_satisfy_hooke_law_shear (x k p Ey z nu sxz : ℝ) (hx : 0 < x) (hk : 0 < k) (hp : 0 < p) (hEy : 0 < Ey)
    (hnu : 0 < nu) (esxz : sxz = p * (1 + k * z) * exp (k * z) * cos (k * x)) :
    deriv (fun z ↦ (1 + nu) * p / (Ey * k) * (2 * (1 - nu) + k * z) * exp (k * z) * cos (k * x)) z + deriv (fun x ↦ (1 + nu) * p / (Ey * k) * (k * z - (1 - 2 * nu)) * exp (k * z) * sin (k * x)) x = 2 * (1 + nu) * sxz / Ey := by
  subst esxz
  have hder1 : HasDerivAt (fun z ↦ (1 + nu) * p / (Ey * k) * (2 * (1 - nu) + k * z) * exp (k * z) * cos (k * x)) _ z :=
    (((((hasDerivAt_id' _).const_mul k).const_add (2 * (1 - nu))).const_mul ((1 + nu) * p / (Ey * k))).fun_mul ((hasDerivAt_id' _).const_mul k).exp).mul_const (cos (k * x))
  have hder2 : HasDerivAt (fun x ↦ (1 + nu) * p / (Ey * k) * (k * z - (1 - 2 * nu)) * exp (k * z) * sin (k * x)) _ x :=
    ((hasDerivAt_id' _).const_mul k).sin.const_mul ((1 + nu) * p / (Ey * k) * (k * z - (1 - 2 * nu)) * exp (k * z))
  rw [hder1.deriv, hder2.deriv]
  field_simp
  ring

/-- At the surface z = 0, the tangential displacement u_x equals kap/k times the traction p·cos(kx). -/
theorem surface_displacement_eq_kap_over_k_times_traction (x k p Ey nu kap : ℝ) (hx : 0 < x) (hk : 0 < k) (hp : 0 < p) (hEy : 0 < Ey)
    (hnu : 0 < nu) (ekap : kap = 2 * (1 - nu ^ 2) / Ey) :
    (1 + nu) * p / (Ey * k) * (2 * (1 - nu) + k * 0) * exp (k * 0) * cos (k * x) = kap * p * cos (k * x) / k := by
  subst ekap
  simp
  ring

/-- With kap = 2(1−nu²)/Ey, the film stress σ = Ey·em/(1−nu) and nu ≠ 1, the coefficient A = kap·σ²b²/π equals 2·Ey·(1+nu)·em²·b²/[π(1−nu)]. -/
theorem step_interaction_coefficient_in_terms_of_misfit (Ey b em nu : ℝ) (hEy : 0 < Ey) (hb : 0 < b) (hem : 0 < em) (hnu : 0 < nu)
    (hne : 1 - nu ≠ 0) (hne1 : π * (1 - nu) ≠ 0) :
    2 * (1 - nu ^ 2) / Ey * (Ey * em / (1 - nu)) ^ 2 * b ^ 2 / π = 2 * Ey * (1 + nu) * em ^ 2 * b ^ 2 / (π * (1 - nu)) := by
  field_simp
  ring

end ElasticResponseOfAHalfSpace
